import Mathlib

/-!
# Gallium fraction in ion-milled chromium: the approach to 1/Y

A constant gallium ion flux mills flat, initially pure chromium. Each ion sputters Y > 1 atoms, counting both species; aa = Y−1. The solid expands to accommodate implanted atoms at constant atomic density n. Diffusion is neglected. x is depth below the moving surface divided by the mean stopping depth R; th is dose divided by nR. A fraction F = 1−exp(−x) of the ions is assumed to stop above x.

With full retention and no preferential sputtering, material approaches the surface at reduced speed Y−F = aa+exp(−x); cst is the steady gallium atomic fraction at depth x, and cs the surface fraction at dose th.

More generally, cp is the steady surface gallium fraction when a fraction eta of the ions is retained and a surface gallium atom is rr times as likely to be sputtered as a chromium atom.
-/

open Real

namespace GalliumFractionInIonMilledChromium

/-- At positive depth and dose, the gallium profile c = 1 − (aa + aa/D)/(aa + exp(−x)), with D = exp(aa·th)·(aa·exp(x) + 1) − 1 nonzero, satisfies the transport equation with implantation source, ∂c/∂th − ∂[(Y − F)·c]/∂x = exp(−x). -/
theorem transient_profile_satisfies_transport_equation (x th aa : ℝ) (hx : 0 < x) (hth : 0 < th) (haa : 0 < aa)
    (hne : exp (aa * th) * (aa * exp x + 1) - 1 ≠ 0) :
    deriv (fun th ↦ 1 - (aa + aa / (exp (aa * th) * (aa * exp x + 1) - 1)) / (aa + exp (-x))) th - deriv (fun x ↦ (aa + exp (-x)) * (1 - (aa + aa / (exp (aa * th) * (aa * exp x + 1) - 1)) / (aa + exp (-x)))) x = exp (-x) := by
  have hder1 : HasDerivAt (fun th ↦ 1 - (aa + aa / (exp (aa * th) * (aa * exp x + 1) - 1)) / (aa + exp (-x))) _ th :=
    ((((hasDerivAt_const _ aa).fun_div ((((hasDerivAt_id' _).const_mul aa).exp.mul_const (aa * exp x + 1)).sub_const 1) hne).const_add aa).div_const (aa + exp (-x))).const_sub 1
  have hder2 : HasDerivAt (fun x ↦ (aa + exp (-x)) * (1 - (aa + aa / (exp (aa * th) * (aa * exp x + 1) - 1)) / (aa + exp (-x)))) _ x :=
    ((hasDerivAt_id' _).fun_neg.exp.const_add aa).fun_mul (((((hasDerivAt_const _ aa).fun_div (((((hasDerivAt_id' _).exp.const_mul aa).add_const 1).const_mul (exp (aa * th))).sub_const 1) hne).const_add aa).fun_div ((hasDerivAt_id' _).fun_neg.exp.const_add aa) (by positivity)).const_sub 1)
  rw [hder1.deriv, hder2.deriv]
  simp only [Real.exp_add, Real.exp_sub, Real.exp_neg]
  field_simp
  ring

/-- For the steady profile (1 − F)/(Y − F), the gallium flux toward the surface, Y − F times the profile, has depth derivative −exp(−x), the negative of the implantation source. -/
theorem steady_profile_balances_implantation (x aa : ℝ) (hx : 0 < x) (haa : 0 < aa) :
    deriv (fun x ↦ (aa + exp (-x)) * (exp (-x) / (aa + exp (-x)))) x = -exp (-x) := by
  have hder : HasDerivAt (fun x ↦ (aa + exp (-x)) * (exp (-x) / (aa + exp (-x)))) _ x :=
    ((hasDerivAt_id' _).fun_neg.exp.const_add aa).fun_mul ((hasDerivAt_id' _).fun_neg.exp.fun_div ((hasDerivAt_id' _).fun_neg.exp.const_add aa) (by positivity))
  rw [hder.deriv]
  field_simp
  ring

/-- At the surface, x = 0, the steady profile (1 − F)/(Y − F) equals 1/Y. -/
theorem steady_profile_at_surface_eq_inverse_yield (aa : ℝ) (haa : 0 < aa) :
    exp (-0) / (aa + exp (-0)) = 1 / (aa + 1) := by
  norm_num

/-- If the surface gallium fraction is cs = (exp(aa·th) − 1)/(Y·exp(aa·th) − 1), its relative deficit from the plateau 1/Y is 1 − Y·cs = (Y − 1)/(Y·exp(aa·th) − 1). -/
theorem surface_deficit_from_plateau (th aa cs : ℝ) (hth : 0 < th) (haa : 0 < aa) (hne : (aa + 1) * exp (aa * th) - 1 ≠ 0)
    (ecs : cs = (exp (aa * th) - 1) / ((aa + 1) * exp (aa * th) - 1)) :
    1 - (aa + 1) * cs = aa / ((aa + 1) * exp (aa * th) - 1) := by
  subst ecs
  field_simp
  ring

/-- With the steady profile cst = (1 − F)/(Y − F), the inverse reduced speed 1/(Y − F) equals the steady chromium fraction 1 − cst divided by Y − 1. -/
theorem inverse_speed_from_steady_chromium_fraction (x aa cst : ℝ) (hx : 0 < x) (haa : 0 < aa) (ecst : cst = exp (-x) / (aa + exp (-x))) :
    1 / (aa + exp (-x)) = (1 - cst) / aa := by
  subst ecst
  field_simp
  ring

/-- The surface fraction cp = 1/(1 + rr·(Y − eta)/eta) satisfies the steady balance: the gallium sputtered per ion, Y·rr·cp/(rr·cp + 1 − cp), equals the retained fraction eta. The denominators are assumed nonzero. -/
theorem preferential_sputtering_fraction_satisfies_balance (aa rr eta cp : ℝ) (haa : 0 < aa) (hrr : 0 < rr) (heta : 0 < eta)
    (hne : 1 + rr * (aa + 1 - eta) / eta ≠ 0) (hne1 : rr * cp + 1 - cp ≠ 0)
    (ecp : cp = 1 / (1 + rr * (aa + 1 - eta) / eta)) :
    (aa + 1) * rr * cp / (rr * cp + 1 - cp) = eta := by
  subst ecp
  grind

/-- Without preferential sputtering (rr = 1), the steady surface fraction 1/(1 + rr·(Y − eta)/eta) reduces to eta/Y. -/
theorem nonpreferential_fraction_eq_retention_over_yield (aa eta : ℝ) (haa : 0 < aa) (heta : 0 < eta) (hne : 1 + 1 * (aa + 1 - eta) / eta ≠ 0) :
    1 / (1 + 1 * (aa + 1 - eta) / eta) = eta / (aa + 1) := by
  grind

end GalliumFractionInIonMilledChromium
